import Mathlib

/-!
# The Källén function in two-body phase space

In units ħ = c = 1, a system of squared invariant mass s > 0 splits into two bodies of squared masses x·s and y·s, so x and y are dimensionless and here positive. The two-body phase-space volume is √λ(x, y)/(8π), where λ(x, y) = (1 − x − y)² − 4xy is the Källén function, called lam in the theorems. The four-body volume for particles of equal mass m factorises into two-body volumes when the particles are grouped into two pairs. For the splitting into the pairs, x and y are the pairs' squared invariant masses divided by s. For the splitting of one pair into its particles, both arguments equal m² divided by that pair's squared invariant mass; this is x in the equal-mass theorem. The theorems are algebraic identities for λ.
-/

open Real

namespace TheKLlNFunctionIn

/-- For two bodies of equal mass, the Källén function reduces to λ(x, x) = 1 − 4x. -/
theorem kallen_function_equal_masses (x : ℝ) (hx : 0 < x) :
    (1 - x - x) ^ 2 - 4 * x * x = 1 - 4 * x := by
  ring

/-- For positive scaled squared masses x and y, the Källén function factorises as λ(x, y) = [1 − (√x + √y)²][1 − (√x − √y)²]. -/
theorem kallen_function_factorisation (x y lam : ℝ) (hx : 0 < x) (hy : 0 < y) (elam : lam = (1 - x - y) ^ 2 - 4 * x * y) :
    lam = (1 - (√x + √y) ^ 2) * (1 - (√x - √y) ^ 2) := by
  subst elam
  grind

end TheKLlNFunctionIn
